import Mathlib

/-!
# Propyl density on Au(111) under β-hydride elimination and coupling

A Au(111) surface at constant temperature carries 1-propyl groups, and no further propyl is supplied. Propyl leaves irreversibly by β-hydride elimination, which removes one group per event, and by reductive coupling to hexane, which removes two. The layer is treated as randomly mixed, with rate constants that do not depend on the density.

Here t is the time, a the initial number of propyl groups per area, and At their number per area at time t. The rate constants are k for elimination and q for coupling, so that k·At elimination events and q·At² coupling events occur per area and time. The density is given by the formula At = a·exp(−k·t) / (1 + (2·q·a/k)·(1 − exp(−k·t))).
-/

open Real

namespace PropylDensityOnAuUnderHydride

/-- At any time t > 0, the time derivative of the propyl density given by the formula is −k·At − 2·q·At², the sum of the loss terms for elimination and coupling. -/
theorem propyl_density_satisfies_rate_equation (t k q a At : ℝ) (ht : 0 < t) (hk : 0 < k) (hq : 0 < q) (ha : 0 < a)
    (hne : 1 + 2 * q * a / k * (1 - exp ((-k) * t)) ≠ 0)
    (eAt : At = a * exp ((-k) * t) / (1 + 2 * q * a / k * (1 - exp ((-k) * t)))) :
    deriv (fun t ↦ a * exp ((-k) * t) / (1 + 2 * q * a / k * (1 - exp ((-k) * t)))) t = (-k) * At - 2 * q * At ^ 2 := by
  subst eAt
  have hder : HasDerivAt (fun t ↦ a * exp ((-k) * t) / (1 + 2 * q * a / k * (1 - exp ((-k) * t)))) _ t :=
    (((hasDerivAt_id' _).const_mul (-k)).exp.const_mul a).fun_div (((((hasDerivAt_id' _).const_mul (-k)).exp.const_sub 1).const_mul (2 * q * a / k)).const_add 1) hne
  rw [hder.deriv]
  field_simp

/-- At time zero, the formula for the propyl density gives the initial density a. -/
theorem propyl_density_at_time_zero (k q a : ℝ) (hk : 0 < k) (hq : 0 < q) (ha : 0 < a)
    (hne : 1 + 2 * q * a / k * (1 - exp ((-k) * 0)) ≠ 0) :
    a * exp ((-k) * 0) / (1 + 2 * q * a / k * (1 - exp ((-k) * 0))) = a := by
  norm_num

end PropylDensityOnAuUnderHydride
